import Mathlib

/-!
# Amplitude modulation by a tilting micromirror

A flat square mirror of width w is tilted by a small angle a about a central axis parallel to an edge. It is lit at normal incidence by a scalar plane wave of wavelength λ, reflects as a thin uniform element, and is imaged by ideal optics that cannot resolve it. Relative to the untilted mirror, it contributes the amplitude A(u) = sin u / u. The variable us is u = 2πaw/λ, half the phase change of the reflected field from edge to edge.

In an infinite checkerboard of untilted mirrors and mirrors of amplitude A, with optics that pass only the zeroth diffraction order, the intensity relative to an all-untilted array is (1 + A)²/4. The variable bs is the magnitude b of two opposite amplitude settings, A = +b and A = −b.
-/

open Real

namespace AmplitudeModulationByATiltingMicromirror

/-- For u > 0, the derivative of the mirror amplitude sin u / u with respect to u is (u cos u − sin u)/u². -/
theorem mirror_amplitude_derivative (us : ℝ) (hus : 0 < us) :
    deriv (fun us ↦ sin us / us) us = (us * cos us - sin us) / us ^ 2 := by
  have hder : HasDerivAt (fun us ↦ sin us / us) _ us :=
    (hasDerivAt_id' _).sin.fun_div (hasDerivAt_id' _) (by positivity)
  rw [hder.deriv]
  ring

/-- For u > 0, the numerator u cos u − sin u of the amplitude's slope has the derivative −u sin u with respect to u. -/
theorem amplitude_slope_numerator_derivative (us : ℝ) (hus : 0 < us) :
    deriv (fun us ↦ us * cos us - sin us) us = (-us) * sin us := by
  have hder : HasDerivAt (fun us ↦ us * cos us - sin us) _ us :=
    ((hasDerivAt_id' _).fun_mul (hasDerivAt_id' _).cos).fun_sub (hasDerivAt_id' _).sin
  rw [hder.deriv]
  ring

/-- For b > 0, the relative checkerboard intensity (1 + b)²/4 for the amplitude +b exceeds the intensity (1 − b)²/4 for the amplitude −b by exactly b. -/
theorem checkerboard_intensity_difference_for_opposite_amplitudes (bs : ℝ) (hbs : 0 < bs) :
    ((1 + bs) ^ 2 - (1 - bs) ^ 2) / 4 = bs := by
  ring

end AmplitudeModulationByATiltingMicromirror
